import Mathlib

/-!
# Thermal mismatch stress in an oxide on a thick wafer, in terms of the expansivity ratio

Equal oxide films cover both faces of a wafer. All layers are stress-free at a temperature T_g and then cool to T. The premises are linear elasticity, isotropic in the plane, constant elastic constants and expansivities, small thermal strains, bonded layers without flow, and a region far from the edges.

Here m is the oxide's biaxial modulus E_ox/(1 − ν_ox), with Young's modulus E_ox and Poisson's ratio ν_ox; ao and ac are the linear thermal expansion coefficients of the oxide and the wafer; d is the temperature drop T_g − T. All four are positive. In the thick-substrate limit, in-plane force balance gives the oxide stress σ₀ = m·(ao − ac)·d, with tension positive. The theorems take this expression as given and rewrite it algebraically in terms of the expansivity ratio q = ao/ac.
-/

open Real

namespace ThermalMismatchStressInAnOxide

/-- The thick-substrate stress m·(ao − ac)·d equals −m·ac·d times the factor 1 − q, where q = ao/ac is the ratio of oxide to wafer expansivity. -/
theorem mismatch_stress_factored_by_wafer_expansivity (m ao ac d : ℝ) (hm : 0 < m) (hao : 0 < ao) (hac : 0 < ac) (hd : 0 < d) :
    m * (ao - ac) * d = (-m) * ac * d * (1 - ao / ac) := by
  field_simp
  ring

/-- The thick-substrate stress m·(ao − ac)·d equals m·ao·d times the factor 1 − 1/q, where 1/q = ac/ao is the ratio of wafer to oxide expansivity. -/
theorem mismatch_stress_factored_by_oxide_expansivity (m ao ac d : ℝ) (hm : 0 < m) (hao : 0 < ao) (hac : 0 < ac) (hd : 0 < d) :
    m * (ao - ac) * d = m * ao * d * (1 - ac / ao) := by
  field_simp

end ThermalMismatchStressInAnOxide
